import Mathlib

/-!
# Oxidation of a dopant source in a furnace tube: exhaust oxygen and unconverted fraction

A dopant source in argon reacts with O₂ in one step in a steady furnace tube. Gases are ideal; the oxide deposits. Each source molecule takes nn molecules of O₂; ss is the source's inlet mole fraction, lam the O₂ feed divided by nn times the source feed, xi the converted fraction, and zsym the O₂ mole fraction. In the first theorem each reaction changes the number of gas molecules by −3/4, as for PBr₃.

The second assumes plug flow at uniform temperature and pressure, total flow approximated as constant, and a model rate k times the number densities of source and O₂. There th is the fraction of hot-zone volume traversed, esym the unconverted fraction 1 − xi, and Dd = nn·ss·k·c·τ, with c the total number density and τ the nominal residence time. The rate equation is d(esym)/d(th) = −Dd·esym·(lam − 1 + esym).
-/

open Real

namespace OxidationOfADopantSourceIn

/-- If the O₂ mole fraction is zsym = nn·ss·(lam − xi)/(1 − 3·ss·xi/4), then the converted fraction is xi = (nn·ss·lam − zsym)/(ss·(nn − 3·zsym/4)), provided both denominators are nonzero. -/
theorem conversion_from_oxygen_mole_fraction (lam nn ss xi zsym : ℝ) (hlam : 0 < lam) (hnn : 0 < nn) (hss : 0 < ss) (hxi : 0 < xi)
    (hne : 1 - ss * xi * 3 / 4 ≠ 0) (hne1 : ss * (nn - zsym * 3 / 4) ≠ 0)
    (ezsym : zsym = nn * ss * (lam - xi) / (1 - ss * xi * 3 / 4)) :
    (nn * ss * lam - zsym) / (ss * (nn - zsym * 3 / 4)) = xi := by
  subst ezsym
  grind

/-- Where its denominator is nonzero, the unconverted fraction esym = (lam − 1)/(lam·exp((lam − 1)·Dd·th) − 1) satisfies the constant-flow rate equation: its derivative with respect to the position th is −Dd·esym·(lam − 1 + esym). -/
theorem unconverted_fraction_formula_satisfies_constant_flow_rate_equation (lam Dd th esym : ℝ) (hlam : 0 < lam) (hDd : 0 < Dd) (hth : 0 < th)
    (hne : lam * exp ((lam - 1) * Dd * th) - 1 ≠ 0)
    (eesym : esym = (lam - 1) / (lam * exp ((lam - 1) * Dd * th) - 1)) :
    deriv (fun th ↦ (lam - 1) / (lam * exp ((lam - 1) * Dd * th) - 1)) th = (-Dd) * esym * (lam - 1 + esym) := by
  subst eesym
  have hder : HasDerivAt (fun th ↦ (lam - 1) / (lam * exp ((lam - 1) * Dd * th) - 1)) _ th :=
    (hasDerivAt_const _ (lam - 1)).fun_div ((((hasDerivAt_id' _).const_mul ((lam - 1) * Dd)).exp.const_mul lam).sub_const 1) hne
  rw [hder.deriv]
  field_simp
  ring

end OxidationOfADopantSourceIn
